import Mathlib

/-!
# Out-of-plane wagging modes of planar X₂Y₄: force constants and Wilson G elements

Planar X₂Y₄ (D₂h) vibrates harmonically; x lies along XX, z normal to the plane. The wags w_a, w_b are the angles between each XY₂ plane and the XX bond, with potential energy ½kw(w_a² + w_b²) + kww·w_a·w_b. The symmetry coordinates are s7 = (w_a + w_b)/√2 (B₁u) and s8 = (w_a − w_b)/√2 (B₂g).

mX and mY are the atomic masses, Rs the XX length, and ds the XY bond's projection on the XX axis. Ls = Rs/2 + ds is each Y atom's distance from the y axis through the centre; Iys is the moment of inertia about that axis.

The Wilson G elements of s7 and s8 are taken as premises: G7s = (1/(2mY) + 1/mX)/ds² and G8s = 1/(2mY·ds²) + (1/ds + 2/Rs)²/mX. Wrongly measuring the wags against a space-fixed plane, ignoring the XX bond's tilt, gives G7s for both modes.
-/

open Real

namespace OutOfPlaneWaggingModesOf

/-- Written in the symmetry coordinates, twice the wagging potential energy has no cross term. The force constant is kw + kww for s7 and kw − kww for s8. -/
theorem wag_potential_diagonal_in_symmetry_coordinates (kw kww s7 s8 : ℝ) :
    kw * ((s7 + s8) ^ 2 / 2 + (s7 - s8) ^ 2 / 2) + 2 * kww * (s7 + s8) * (s7 - s8) / 2 = (kw + kww) * s7 ^ 2 + (kw - kww) * s8 ^ 2 := by
  ring

/-- Two X atoms at distance Rs/2 and four Y atoms at distance Ls from the y axis give the moment of inertia Iys = mX·Rs²/2 + mY·(Rs + 2ds)². -/
theorem moment_of_inertia_about_y_axis (ds Rs mX mY Iys Ls : ℝ) (hds : 0 < ds) (hRs : 0 < Rs) (hmX : 0 < mX) (hmY : 0 < mY)
    (eIys : Iys = mX * Rs ^ 2 / 2 + mY * (Rs + 2 * ds) ^ 2) (eLs : Ls = Rs / 2 + ds) :
    2 * mX * (Rs / 2) ^ 2 + 4 * mY * Ls ^ 2 = Iys := by
  subst eLs eIys
  ring

/-- The G element of the B₁u wag equals the total mass 2mX + 4mY divided by 4mX·mY·ds². -/
theorem b1u_wag_g_element_in_terms_of_total_mass (ds mX mY G7s : ℝ) (hds : 0 < ds) (hmX : 0 < mX) (hmY : 0 < mY)
    (eG7s : G7s = (1 / (2 * mY) + 1 / mX) / ds ^ 2) :
    G7s = (2 * mX + 4 * mY) / (4 * mX * mY * ds ^ 2) := by
  subst eG7s
  field_simp
  ring

/-- The G element of the B₂g wag equals the moment of inertia about the y axis divided by mX·mY·ds²·Rs². -/
theorem b2g_wag_g_element_in_terms_of_moment_of_inertia (ds Rs mX mY G8s Iys : ℝ) (hds : 0 < ds) (hRs : 0 < Rs) (hmX : 0 < mX) (hmY : 0 < mY)
    (eG8s : G8s = 1 / (2 * mY * ds ^ 2) + (1 / ds + 2 / Rs) ^ 2 / mX)
    (eIys : Iys = mX * Rs ^ 2 / 2 + mY * (Rs + 2 * ds) ^ 2) :
    G8s = Iys / (mX * mY * ds ^ 2 * Rs ^ 2) := by
  subst eIys eG8s
  field_simp

/-- The G element of the B₂g wag exceeds that of the B₁u wag by 4(Rs + ds)/(mX·ds·Rs²). -/
theorem difference_of_b2g_and_b1u_wag_g_elements (ds Rs mX mY G7s G8s : ℝ) (hds : 0 < ds) (hRs : 0 < Rs) (hmX : 0 < mX) (hmY : 0 < mY)
    (eG7s : G7s = (1 / (2 * mY) + 1 / mX) / ds ^ 2)
    (eG8s : G8s = 1 / (2 * mY * ds ^ 2) + (1 / ds + 2 / Rs) ^ 2 / mX) :
    G8s - G7s = 4 * (Rs + ds) / (mX * ds * Rs ^ 2) := by
  subst eG8s eG7s
  field_simp
  ring

/-- The ratio of the G element of the B₂g wag to that of the B₁u wag is 1 + [8mY/(mX + 2mY)]·(ds/Rs)·(1 + ds/Rs). -/
theorem ratio_of_b2g_to_b1u_wag_g_elements (ds Rs mX mY G7s G8s : ℝ) (hds : 0 < ds) (hRs : 0 < Rs) (hmX : 0 < mX) (hmY : 0 < mY)
    (eG7s : G7s = (1 / (2 * mY) + 1 / mX) / ds ^ 2)
    (eG8s : G8s = 1 / (2 * mY * ds ^ 2) + (1 / ds + 2 / Rs) ^ 2 / mX) :
    G8s / G7s = 1 + 8 * mY / (mX + 2 * mY) * (ds / Rs) * (1 + ds / Rs) := by
  subst eG8s eG7s
  field_simp
  ring

end OutOfPlaneWaggingModesOf
